import Mathlib

/-!
# Hopping diffusion on a periodic path: the saddle current and the first correction to the decay rate

Dilute atoms make independent, memoryless jumps between neighbouring sites of an infinite path of period L, at uniform temperature and without applied force. Energies are in units of k_BT. Ea and Eb are the energies of adjacent sites, ca and cb their occupations, Ss the saddle energy between them, and nus the attempt frequency. Sites have weights exp(−E), saddles resistances exp(S)/nus.

A mode of wave number q decays at rate Dq²[1 − b(qL)² + …], with diffusion coefficient D and b = 1/12 − Σ_{j<k} p_j·p_k·ρ_jk(1−ρ_jk). Here p_j (p1, p2, p3) is site j's share of the period's weight, and ρ_jk the share of its resistance between sites j and k; ya = ρ_12 and yb = ρ_23. For two alternating layers, nsym is the number of sites per layer, and P and Q are one layer's shares of weight and resistance.
-/

open Real

namespace HoppingDiffusionOnAPeriodicPath

/-- The net current over a saddle, forward minus backward Arrhenius jumps, equals the difference of the two sites' occupations, each divided by its site's weight, over the saddle resistance exp(Ss)/nus. -/
theorem net_current_eq_scaled_occupation_difference_over_resistance (ca cb nus Ea Eb Ss : ℝ) (hca : 0 < ca) (hcb : 0 < cb) (hnus : 0 < nus) :
    nus * exp (-(Ss - Ea)) * ca - nus * exp (-(Ss - Eb)) * cb = (ca / exp (-Ea) - cb / exp (-Eb)) / (exp Ss / nus) := by
  simp only [Real.exp_add, Real.exp_sub, Real.exp_neg]
  field_simp

/-- For three sites per period with p1 + p2 + p3 = 1 and ρ_13 = ya + yb, the sum ½ Σ_{j,k} p_j·p_k·(ρ_jk² − ρ_jk + 1/6), including the terms j = k with ρ_jj = 0, equals b = 1/12 − Σ_{j<k} p_j·p_k·ρ_jk(1−ρ_jk). -/
theorem three_site_correction_coefficient_as_double_sum (p1 p2 ya yb p3 : ℝ) (hp1 : 0 < p1) (hp2 : 0 < p2) (hya : 0 < ya) (hyb : 0 < yb)
    (ep3 : p3 = 1 - p1 - p2) :
    (p1 ^ 2 + p2 ^ 2 + p3 ^ 2) / 12 + p1 * p2 * (ya ^ 2 - ya + 1 / 6) + p2 * p3 * (yb ^ 2 - yb + 1 / 6) + p1 * p3 * ((ya + yb) ^ 2 - (ya + yb) + 1 / 6) = 1 / 12 - (p1 * p2 * ya * (1 - ya) + p2 * p3 * yb * (1 - yb) + p1 * p3 * (ya + yb) * (1 - ya - yb)) := by
  subst ep3
  ring

/-- At P = Q = 1/2, the two-layer expression for b, (P−Q)²/12 + [1 − (P−Q)² − 12P(1−P)Q(1−Q)]/(12·nsym²), equals 1/(12N²), the value for a uniform chain with N = 2·nsym sites per period. -/
theorem layered_coefficient_at_equal_shares_eq_uniform_chain_value (nsym : ℝ) (hnsym : 0 < nsym) :
    (1 / 2 - 1 / 2) ^ 2 / 12 + (1 - (1 / 2 - 1 / 2) ^ 2 - 12 * (1 / 2) * (1 - 1 / 2) * (1 / 2) * (1 - 1 / 2)) / (12 * nsym ^ 2) = 1 / (12 * (2 * nsym) ^ 2) := by
  ring

end HoppingDiffusionOnAPeriodicPath
